import Mathlib

/-!
# Capacitance and voltage harmonics of a metal-oxide-silicon capacitor in depletion

A metal plate lies on oxide above uniformly doped p-type silicon. The depletion layer has an abrupt edge, holds no mobile charge and follows the voltage without delay; fixed oxide charge stays constant. Charges and capacitances are per area, and charges and voltages are counted from flat band.

cx is the oxide capacitance, and v is the voltage of the plate relative to the neutral silicon. The voltage scale is v0 = q·ε·N/(2·cx²), with elementary charge q, silicon permittivity ε and net acceptor density N.

For a sinusoidal current, the voltage across the oxide is u = uu + b·cos θ, with mean uu, peak amplitude b < uu and phase θ. The voltage across oxide and depletion layer together is then u + u²/(4·v0).
-/

open Real

namespace CapacitanceAndVoltageHarmonicsOfA

/-- The derivative of the plate charge 2·cx·v0·(√(1 + v/v0) − 1) with respect to the voltage v is the differential capacitance cx/√(1 + v/v0). -/
theorem deriv_plate_charge_eq_capacitance (cx v0 v : ℝ) (hcx : 0 < cx) (hv0 : 0 < v0) (hv : 0 < v) :
    deriv (fun v ↦ 2 * cx * v0 * (√(1 + v / v0) - 1)) v = cx / √(1 + v / v0) := by
  have hder : HasDerivAt (fun v ↦ 2 * cx * v0 * (√(1 + v / v0) - 1)) _ v :=
    (((((hasDerivAt_id' _).div_const v0).const_add 1).sqrt (by positivity)).sub_const 1).const_mul (2 * cx * v0)
  rw [hder.deriv]
  field_simp

/-- The second harmonic voltage amplitude b²/(8·v0), divided by the first harmonic voltage amplitude b·(1 + uu/(2·v0)), equals the first harmonic amplitude divided by 8 times the sum of v0 and the voltage uu + uu²/(4·v0) at the mean charge. -/
theorem second_to_first_voltage_harmonic_ratio (v0 b uu : ℝ) (hv0 : 0 < v0) (hb : 0 < b) (huu : 0 < uu) :
    b ^ 2 / (8 * v0) / (b * (1 + uu / (2 * v0))) = b * (1 + uu / (2 * v0)) / (8 * (v0 + uu + uu ^ 2 / (4 * v0))) := by
  field_simp
  ring

end CapacitanceAndVoltageHarmonicsOfA
